import Mathlib

/-!
# The wrong sign in the exchange operator of two spins 3/2

Two spins 3/2 (in units of ħ) couple to total spin S = 0, 1, 2, 3, where x = S₁·S₂ equals −15/4, −11/4, −3/4, 9/4. On these multiplets the exchange operator P has the signs −1, +1, −1, +1. The wrong sign rule (−1)^S gives instead Q = −P. Qpoly is the cubic representing Q, with x treated as a real variable.

The pair has Hamiltonian H = Jx, with J > 0, and is in thermal equilibrium at temperature T in zero field. With y = exp(−J/(k_B T)), the partition function is Zy = 1 + 3y + 5y³ + 7y⁶, energies being measured from the singlet. The probability of an exchange-symmetric spin state, the mean of (1 + P)/2, is wy = (3y + 7y⁶)/Zy. Its wrong counterpart, the mean of (1 + Q)/2, is qy = (1 + 5y³)/Zy.
-/

open Real

namespace TheWrongSignInTheExchange

/-- Newton's interpolation polynomial for the wrong signs +1, −1, +1, −1, with divided differences 1, −2, 1, −2/9, multiplies out to Qpoly = −(2/9)x³ − (11/18)x² + (9/8)x + 67/32. -/
theorem wrong_exchange_newton_form_eq_cubic (x Qpoly : ℝ) (eQpoly : Qpoly = (-2) / 9 * x ^ 3 - 11 / 18 * x ^ 2 + 9 / 8 * x + 67 / 32) :
    1 - 2 * (x + 15 / 4) + (x + 15 / 4) * (x + 11 / 4) - 2 / 9 * (x + 15 / 4) * (x + 11 / 4) * (x + 3 / 4) = Qpoly := by
  subst eQpoly
  ring

/-- For y > 0, the wrong probability qy of an exchange-symmetric state equals one minus the correct probability wy. -/
theorem wrong_probability_eq_one_sub_correct (y Zy qy wy : ℝ) (hy : 0 < y) (eZy : Zy = 1 + 3 * y + 5 * y ^ 3 + 7 * y ^ 6)
    (eqy : qy = (1 + 5 * y ^ 3) / Zy) (ewy : wy = (3 * y + 7 * y ^ 6) / Zy) :
    qy = 1 - wy := by
  subst ewy eqy eZy
  field_simp
  ring

/-- For y > 0, the error qy − wy in the probability of an exchange-symmetric state equals (1 − 3y + 5y³ − 7y⁶)/Zy. -/
theorem wrong_minus_correct_probability_formula (y Zy qy wy : ℝ) (hy : 0 < y) (eZy : Zy = 1 + 3 * y + 5 * y ^ 3 + 7 * y ^ 6)
    (eqy : qy = (1 + 5 * y ^ 3) / Zy) (ewy : wy = (3 * y + 7 * y ^ 6) / Zy) :
    qy - wy = (1 - 3 * y + 5 * y ^ 3 - 7 * y ^ 6) / Zy := by
  subst ewy eqy eZy
  ring

end TheWrongSignInTheExchange
